import Mathlib

/-!
# Ion angular spread from sidewall doses in a doped trench

Singly charged phosphorus ions enter a long trench of width w and depth H uniformly, with vertical energy eV and a Maxwellian transverse velocity at temperature Tᵢ. They fly straight and stay where they first land. Their slopes are Gaussian with standard deviation q = √(kTᵢ/(2eV)). The resulting sidewall dose at depth z is taken as given: D(z) = p·[1 − exp(−w²/(2q²z²))].

Here y0 is the dose on the top surface, p = y0·q/√(2π) is the limiting sidewall dose near the mouth, and x = exp(−w²/(2q²H²)). The sidewall doses at depths H/√2 and H are y1 = p(1 − x²) and y2 = p(1 − x), so y1 = (1 + x)·y2. The theorems concern the recovery of q from the three doses and its sensitivity to y1; log is the natural logarithm.
-/

open Real

namespace IonAngularSpreadFromSidewallDoses

/-- For the sidewall doses y1 = p(1 − x²) and y2 = p(1 − x), the combination y2²/(2·y2 − y1) equals the near-mouth dose p, provided the denominator is nonzero. -/
theorem near_mouth_dose_from_two_sidewall_doses (p x : ℝ) (hp : 0 < p) (hx : 0 < x) (hne : 2 * p * (1 - x) - p * (1 - x ^ 2) ≠ 0) :
    (p * (1 - x)) ^ 2 / (2 * p * (1 - x) - p * (1 - x ^ 2)) = p := by
  grind

/-- With y0 and y2 fixed, y1 times the derivative with respect to y1 of the logarithm of y2²/(y0·(2·y2 − y1)), the expression for q/√(2π), equals (1 + x)/(1 − x) at y1 = (1 + x)·y2, for x ≠ 1. -/
theorem relative_sensitivity_of_slope_spread_to_upper_sidewall_dose (y0 y2 x : ℝ) (hy0 : 0 < y0) (hy2 : 0 < y2) (hx : 0 < x)
    (hne : y0 * (2 * y2 - (1 + x) * y2) ≠ 0) (hne1 : 1 - x ≠ 0) :
    (1 + x) * y2 * deriv (fun y1 ↦ log (y2 ^ 2 / (y0 * (2 * y2 - y1)))) ((1 + x) * y2) = (1 + x) / (1 - x) := by
  have hder : HasDerivAt (fun y1 ↦ log (y2 ^ 2 / (y0 * (2 * y2 - y1)))) _ ((1 + x) * y2) :=
    ((hasDerivAt_const _ (y2 ^ 2)).fun_div (((hasDerivAt_id' _).const_sub (2 * y2)).const_mul y0) (by positivity)).log (by positivity)
  rw [hder.deriv]
  grind

end IonAngularSpreadFromSidewallDoses
